import Mathlib

/-!
# Density response and overdamped mode of a composite-fermion Fermi sea

Spinless electrons in a plane at filling 1/f (f even), at zero temperature and without disorder, are treated as a Fermi sea of composite fermions in the random-phase approximation, with ħ = 1. Here m is their mass, kf the Fermi wave number, n = kf²/(4π) the density, q a perturbation's wave number, and v the pair interaction's Fourier transform at q. The inverse density response is taken as 1/K₀₀ = v + 1/Π₀ + (2πf)²Π₁/q². The free fermions' density and transverse current responses are Π₀ = m·Pa/(2π) and Π₁ = n·Pb/m; the dimensionless Pa and Pb, complex in general, are positive reals here. For small q and low frequency ω, the transverse gauge propagator is taken as 1/(chi·q² − i·kf·ω/(2πq)), with stiffness chi. Its pole ω = −i·Gam gives the decay rate Gam of a density wave.
-/

open Real

namespace DensityResponseAndOverdampedModeOf

/-- For positive real Pa and Pb, the expression v + 1/Π₀ + (2πf)²Π₁/q² for the inverse density response equals v + (2π/m)·[1/Pa + f²·Pb/(8z²)], where z = q/(2·kf). -/
theorem inverse_density_response_in_dimensionless_form (q m kf v f Pa Pb : ℝ) (hq : 0 < q) (hm : 0 < m) (hkf : 0 < kf) (hv : 0 < v) (hf : 0 < f)
    (hPa : 0 < Pa) (hPb : 0 < Pb) :
    v + 2 * π / (m * Pa) + (2 * π * f) ^ 2 * kf ^ 2 / (4 * π * m) * Pb / q ^ 2 = v + 2 * π / m * (1 / Pa + f ^ 2 * Pb / (8 * (q / (2 * kf)) ^ 2)) := by
  field_simp
  ring

/-- With the stiffness chi = 1/(24πm) + v/(2πf)² + 1/(2πf²m), the decay rate Gam = 2π·chi·q³/kf divided by v_F·q equals 2π·m·chi·q²/kf², where v_F = kf/m is the Fermi velocity. -/
theorem decay_rate_over_fermi_velocity_times_wave_number (q m kf v f chi Gam : ℝ) (hq : 0 < q) (hm : 0 < m) (hkf : 0 < kf) (hv : 0 < v)
    (hf : 0 < f)
    (echi : chi = 1 / (24 * π * m) + v / (2 * π * f) ^ 2 + 1 / (2 * π * f ^ 2 * m))
    (eGam : Gam = 2 * π * chi * q ^ 3 / kf) :
    Gam * m / (kf * q) = 2 * π * m * chi * q ^ 2 / kf ^ 2 := by
  subst eGam echi
  field_simp

end DensityResponseAndOverdampedModeOf
